import Mathlib

/-!
# Stress relaxation across a strained stripe on a compliant layer

A long, isotropic, linearly elastic stripe of width L and thickness hs is bonded to an elastic layer of thickness ts and shear modulus Gs on a rigid base. The stripe starts with uniform biaxial stress ss (tension positive); release frees its side faces. It stays flat, its displacement is uniform through its thickness, and its lengthwise strain is unchanged. The layer deforms only in shear; inertia is neglected.

The coordinate x runs across the width from mid-width. Cs = E/(1 − ν²) is the stripe's plane-strain modulus (Young's modulus E, Poisson ratio ν), and qs = √(Cs·hs·ts/Gs) is the decay length. The symbol us is the displacement along x, u(x) = −(ss·qs/Cs)·sinh(x/qs)/cosh(L/(2qs)), and prof is the normal stress along x, σ(x) = ss·[1 − cosh(x/qs)/cosh(L/(2qs))]. The quantities L, hs, ts, Gs, Cs and ss are taken positive, so the starting stress is tensile.
-/

open Real

namespace StressRelaxationAcrossAStrainedStripe

/-- For x > 0, inserting the displacement u(x) into Hooke's law for the stripe, ss + Cs·du/dx, gives the stress profile σ(x). -/
theorem hooke_law_gives_stress_profile_from_displacement (x L hs ts Gs Cs ss qs prof : ℝ) (hx : 0 < x) (hL : 0 < L) (hhs : 0 < hs) (hts : 0 < ts)
    (hGs : 0 < Gs) (hCs : 0 < Cs) (hss : 0 < ss) (eqs : qs = √(Cs * hs * ts / Gs))
    (eprof : prof = ss * (1 - cosh (x / qs) / cosh (L / (2 * qs)))) :
    ss + Cs * deriv (fun x ↦ (-ss) * √(Cs * hs * ts / Gs) / Cs * sinh (x / √(Cs * hs * ts / Gs)) / cosh (L / (2 * √(Cs * hs * ts / Gs)))) x = prof := by
  subst eprof eqs
  have hder : HasDerivAt (fun x ↦ (-ss) * √(Cs * hs * ts / Gs) / Cs * sinh (x / √(Cs * hs * ts / Gs)) / cosh (L / (2 * √(Cs * hs * ts / Gs)))) _ x :=
    (((hasDerivAt_id' _).div_const (√(Cs * hs * ts / Gs))).sinh.const_mul ((-ss) * √(Cs * hs * ts / Gs) / Cs)).div_const (cosh (L / (2 * √(Cs * hs * ts / Gs))))
  rw [hder.deriv]
  field_simp
  ring

/-- For x > 0, the stress profile and the displacement satisfy the horizontal force balance hs·dσ/dx = Gs·u/ts, whose right side is the shear stress in the compliant layer. -/
theorem stress_profile_satisfies_force_balance (x L hs ts Gs Cs ss qs us : ℝ) (hx : 0 < x) (hL : 0 < L) (hhs : 0 < hs) (hts : 0 < ts)
    (hGs : 0 < Gs) (hCs : 0 < Cs) (hss : 0 < ss) (eqs : qs = √(Cs * hs * ts / Gs))
    (eus : us = (-ss) * qs / Cs * sinh (x / qs) / cosh (L / (2 * qs))) :
    hs * deriv (fun x ↦ ss * (1 - cosh (x / √(Cs * hs * ts / Gs)) / cosh (L / (2 * √(Cs * hs * ts / Gs))))) x = Gs * us / ts := by
  subst eus eqs
  have hder : HasDerivAt (fun x ↦ ss * (1 - cosh (x / √(Cs * hs * ts / Gs)) / cosh (L / (2 * √(Cs * hs * ts / Gs))))) _ x :=
    ((((hasDerivAt_id' _).div_const (√(Cs * hs * ts / Gs))).cosh.div_const (cosh (L / (2 * √(Cs * hs * ts / Gs))))).const_sub 1).const_mul ss
  rw [hder.deriv]
  grind

/-- The stress profile σ(x) is zero at the right side face, x = L/2. -/
theorem stress_profile_vanishes_at_right_edge (L hs ts Gs Cs ss : ℝ) (hL : 0 < L) (hhs : 0 < hs) (hts : 0 < ts) (hGs : 0 < Gs)
    (hCs : 0 < Cs) (hss : 0 < ss) :
    ss * (1 - cosh (L / 2 / √(Cs * hs * ts / Gs)) / cosh (L / (2 * √(Cs * hs * ts / Gs)))) = 0 := by
  field_simp
  ring

/-- The stress profile σ(x) is zero at the left side face, x = −L/2. -/
theorem stress_profile_vanishes_at_left_edge (L hs ts Gs Cs ss : ℝ) (hL : 0 < L) (hhs : 0 < hs) (hts : 0 < ts) (hGs : 0 < Gs)
    (hCs : 0 < Cs) (hss : 0 < ss) :
    ss * (1 - cosh ((-L) / 2 / √(Cs * hs * ts / Gs)) / cosh (L / (2 * √(Cs * hs * ts / Gs)))) = 0 := by
  simp only [Real.sinh_eq, Real.cosh_eq, Real.tanh_eq_sinh_div_cosh]
  field_simp
  ring

end StressRelaxationAcrossAStrainedStripe
